import Mathlib

/-!
# Free Dirac particles: spinor normalisation, cross-section factors and kinematics

A free Dirac particle of mass m (ħ = c = 1) has kinetic energy Tk, total energy Ek = Tk + m and momentum magnitude pk = √(Tk(Tk + 2m)); t is Tk/m. In a periodic box of volume Vol, its flux is pk/(Ek·Vol), and there are Vol·pk²·(dpk/dTk)/(2π)³ states per unit energy, solid angle and spin. The squared normalisation factor is 1/(2·Ek·Vol) for spinors with ūu = 2m, and m/(Ek·Vol) for spinors with w̄w = 1. For elastic scattering from a fixed centre, the matrix element is this factor times an amplitude, and the cross section is the golden-rule rate divided by the flux. In the Dirac representation, the lower two components of u carry the probability fraction (Ek − m)/(2Ek). For total energy En on a resting target of mass M, the squared centre-of-momentum momentum is M²(En² − m²)/(M² + m² + 2M·En). These expressions are taken as premises.
-/

open Real

namespace FreeDiracParticlesSpinorNormalisationCross

/-- The factor pk²·dpk/dTk in the density of states equals pk·Ek, the momentum times the total energy. -/
theorem momentum_sq_mul_deriv_eq_momentum_mul_energy (m Tk Ek pk : ℝ) (hm : 0 < m) (hTk : 0 < Tk) (eEk : Ek = Tk + m)
    (epk : pk = √(Tk * (Tk + 2 * m))) :
    pk ^ 2 * deriv (fun Tk ↦ √(Tk * (Tk + 2 * m))) Tk = pk * Ek := by
  subst epk eEk
  have hder : HasDerivAt (fun Tk ↦ √(Tk * (Tk + 2 * m))) _ Tk :=
    ((hasDerivAt_id' _).fun_mul ((hasDerivAt_id' _).add_const (2 * m))).sqrt (by positivity)
  rw [hder.deriv]
  field_simp
  ring

/-- With the squared normalisation factor 1/(2·Ek·Vol), the golden-rule coefficient of the squared amplitude, divided by the flux, equals 1/(16π²), independent of the box volume and the energy. -/
theorem cross_section_prefactor_for_covariant_spinors (m Tk Vol Ek pk : ℝ) (hm : 0 < m) (hTk : 0 < Tk) (hVol : 0 < Vol) (eEk : Ek = Tk + m)
    (epk : pk = √(Tk * (Tk + 2 * m))) :
    2 * π * (1 / (2 * Ek * Vol)) ^ 2 * Vol * pk ^ 2 * deriv (fun Tk ↦ √(Tk * (Tk + 2 * m))) Tk / (2 * π) ^ 3 / (pk / (Ek * Vol)) = 1 / (16 * π ^ 2) := by
  subst epk eEk
  have hder : HasDerivAt (fun Tk ↦ √(Tk * (Tk + 2 * m))) _ Tk :=
    ((hasDerivAt_id' _).fun_mul ((hasDerivAt_id' _).add_const (2 * m))).sqrt (by positivity)
  rw [hder.deriv]
  field_simp
  ring

/-- With the squared normalisation factor m/(Ek·Vol), the golden-rule coefficient of the squared amplitude, divided by the flux, equals m²/(4π²), independent of the box volume and the energy. -/
theorem cross_section_prefactor_for_dimensionless_spinors (m Tk Vol Ek pk : ℝ) (hm : 0 < m) (hTk : 0 < Tk) (hVol : 0 < Vol) (eEk : Ek = Tk + m)
    (epk : pk = √(Tk * (Tk + 2 * m))) :
    2 * π * (m / (Ek * Vol)) ^ 2 * Vol * pk ^ 2 * deriv (fun Tk ↦ √(Tk * (Tk + 2 * m))) Tk / (2 * π) ^ 3 / (pk / (Ek * Vol)) = m ^ 2 / (4 * π ^ 2) := by
  subst epk eEk
  have hder : HasDerivAt (fun Tk ↦ √(Tk * (Tk + 2 * m))) _ Tk :=
    ((hasDerivAt_id' _).fun_mul ((hasDerivAt_id' _).add_const (2 * m))).sqrt (by positivity)
  rw [hder.deriv]
  field_simp
  ring

/-- At total energy Ek = m·t + m, the lower-component fraction (Ek − m)/(2Ek) equals t/(2(1 + t)), a function of the reduced kinetic energy t alone. -/
theorem lower_component_fraction_in_reduced_kinetic_energy (m t : ℝ) (hm : 0 < m) (ht : 0 < t) :
    (m * t + m - m) / (2 * (m * t + m)) = t / (2 * (1 + t)) := by
  field_simp
  ring

/-- The squared momentum in the centre-of-momentum frame, divided by M·En/2, equals (1 − m²/En²)/(1 + (M² + m²)/(2M·En)). -/
theorem cm_momentum_sq_over_half_target_mass_times_energy (m M En : ℝ) (hm : 0 < m) (hM : 0 < M) (hEn : 0 < En) :
    M ^ 2 * (En ^ 2 - m ^ 2) / (M ^ 2 + m ^ 2 + 2 * M * En) / (M * En / 2) = (1 - m ^ 2 / En ^ 2) / (1 + (M ^ 2 + m ^ 2) / (2 * M * En)) := by
  field_simp
  ring

end FreeDiracParticlesSpinorNormalisationCross
